import Mathlib

/-!
# Keldysh exponent for H⁻ detachment: tunnelling form, action and transverse width

H⁻ is modelled as one electron in a short-range potential, with binding energy Iₚ = kap²/2 (atomic units). It is detached by linearly polarised light with field Fs·cos(ws·tt), where Fs is the amplitude, ws the angular frequency and tt the time. The dipole and strong-field approximations are assumed. The drift momentum has components pl along and pt across the field. The action S is the integral of (pl + A)²/2 + pt²/2 + Iₚ from time 0 to tt, with vector potential A = −(Fs/ws)·sin(ws·tt).

At leading saddle-point order the detachment weight at zero momentum is exp[−(2Iₚ/ws)·f(γ)], where γ = kap·ws/Fs is the Keldysh parameter and f ≈ 2γ/3 for γ ≪ 1 (tunnelling). For small pt the weight falls as exp[−pt²/(2·sg²)]. The transverse width sg satisfies ws/(2·sg²) = aS, where aS = arcsinh γ. KS denotes 2·aS·coth aS.
-/

open Real

namespace KeldyshExponentForHDetachmentTunnelling

/-- The factor 2Iₚ/ws = kap²/ws times the tunnelling form 2γ/3 of f, with γ = kap·ws/Fs, equals 2·kap³/(3·Fs). -/
theorem keldysh_exponent_with_tunnelling_form (kap Fs ws : ℝ) (hkap : 0 < kap) (hFs : 0 < Fs) (hws : 0 < ws) :
    kap ^ 2 / ws * (2 / 3) * (kap * ws / Fs) = 2 * kap ^ 3 / (3 * Fs) := by
  field_simp

/-- At fixed real time tt and fixed transverse momentum, the derivative of the action, written in closed form, with respect to the longitudinal momentum pl is pl·tt + (Fs/ws²)·(cos(ws·tt) − 1). -/
theorem action_deriv_longitudinal_momentum (kap Fs ws pl pt tt : ℝ) (hkap : 0 < kap) (hFs : 0 < Fs) (hws : 0 < ws) :
    deriv (fun pl ↦ ((pl ^ 2 + pt ^ 2) / 2 + kap ^ 2 / 2 + Fs ^ 2 / (4 * ws ^ 2)) * tt + pl * Fs / ws ^ 2 * (cos (ws * tt) - 1) - Fs ^ 2 / (8 * ws ^ 3) * sin (2 * ws * tt)) pl = pl * tt + Fs / ws ^ 2 * (cos (ws * tt) - 1) := by
  have hder : HasDerivAt (fun pl ↦ ((pl ^ 2 + pt ^ 2) / 2 + kap ^ 2 / 2 + Fs ^ 2 / (4 * ws ^ 2)) * tt + pl * Fs / ws ^ 2 * (cos (ws * tt) - 1) - Fs ^ 2 / (8 * ws ^ 3) * sin (2 * ws * tt)) _ pl :=
    ((((((((hasDerivAt_id' _).fun_pow 2).add_const (pt ^ 2)).div_const 2).add_const (kap ^ 2 / 2)).add_const (Fs ^ 2 / (4 * ws ^ 2))).mul_const tt).fun_add ((((hasDerivAt_id' _).mul_const Fs).div_const (ws ^ 2)).mul_const (cos (ws * tt) - 1))).sub_const (Fs ^ 2 / (8 * ws ^ 3) * sin (2 * ws * tt))
  rw [hder.deriv]
  ring

/-- At fixed frequency, the Keldysh parameter expressed through the transverse width, γ = sinh(ws/(2·sg²)), has the logarithmic derivative d ln γ / d ln sg = −KS = −2·aS·coth aS. -/
theorem keldysh_parameter_log_deriv_transverse_width (ws sg aS KS : ℝ) (hws : 0 < ws) (hsg : 0 < sg) (eaS : aS = ws / (2 * sg ^ 2))
    (eKS : KS = 2 * aS / tanh aS) :
    sg * deriv (fun sg ↦ log (sinh (ws / (2 * sg ^ 2)))) sg = -KS := by
  subst eKS eaS
  have hder : HasDerivAt (fun sg ↦ log (sinh (ws / (2 * sg ^ 2)))) _ sg :=
    ((hasDerivAt_const _ ws).fun_div (((hasDerivAt_id' _).fun_pow 2).const_mul 2) (by positivity)).sinh.log (by positivity)
  rw [hder.deriv]
  simp only [Real.sinh_eq, Real.cosh_eq, Real.tanh_eq_sinh_div_cosh]
  field_simp
  ring

end KeldyshExponentForHDetachmentTunnelling
